import Mathlib

/-!
# Elastic constants of a square bar from its standing and hanging dimensions

A homogeneous, isotropic, linearly elastic square bar is measured standing on its base and hanging from its top face. Strains are small.

For the hanging bar, x and y are horizontal coordinates from the axis, z is the height above the base, rg the weight per volume, Y Young's modulus and nu Poisson's ratio. The displacement considered is −nu·rg·x·z/Y along x and rg·(z² + nu·(x² + y²))/(2Y) along z.

For the measurement, H is the bar's length, B the side of its cross-section and W1 its weight. From standing to hanging, the mean length grows by d1 and the mean width shrinks by c1, with independent standard uncertainties e1 and e2. The relative volume increase is tf. Ef, nf and Kf are Young's modulus, Poisson's ratio and the bulk modulus inferred from these readings. Errors are propagated to first order.
-/

open Real

namespace ElasticConstantsOfASquareBar

/-- For the given displacement of the hanging bar, the shear strain in the xz-plane is zero. -/
theorem hanging_bar_shear_strain_xz_eq_zero (x y z rg Y nu : ℝ) (hx : 0 < x) (hy : 0 < y) (hz : 0 < z) (hrg : 0 < rg) (hY : 0 < Y)
    (hnu : 0 < nu) :
    deriv (fun z ↦ (-nu) * rg * x * z / Y) z + deriv (fun x ↦ rg * (z ^ 2 + nu * (x ^ 2 + y ^ 2)) / (2 * Y)) x = 0 := by
  have hder1 : HasDerivAt (fun z ↦ (-nu) * rg * x * z / Y) _ z :=
    ((hasDerivAt_id' _).const_mul ((-nu) * rg * x)).div_const Y
  have hder2 : HasDerivAt (fun x ↦ rg * (z ^ 2 + nu * (x ^ 2 + y ^ 2)) / (2 * Y)) _ x :=
    ((((((hasDerivAt_id' _).fun_pow 2).add_const (y ^ 2)).const_mul nu).const_add (z ^ 2)).const_mul rg).div_const (2 * Y)
  rw [hder1.deriv, hder2.deriv]
  ring

/-- For the given displacement of the hanging bar, the axial strain at height z equals the tensile stress rg·z, the weight per area of the material below, divided by Young's modulus. -/
theorem hanging_bar_axial_strain_eq_stress_div_young_modulus (x y z rg Y nu : ℝ) (hx : 0 < x) (hy : 0 < y) (hz : 0 < z) (hrg : 0 < rg) (hY : 0 < Y)
    (hnu : 0 < nu) :
    deriv (fun z ↦ rg * (z ^ 2 + nu * (x ^ 2 + y ^ 2)) / (2 * Y)) z - rg * z / Y = 0 := by
  have hder : HasDerivAt (fun z ↦ rg * (z ^ 2 + nu * (x ^ 2 + y ^ 2)) / (2 * Y)) _ z :=
    ((((hasDerivAt_id' _).fun_pow 2).add_const (nu * (x ^ 2 + y ^ 2))).const_mul rg).div_const (2 * Y)
  rw [hder.deriv]
  ring

/-- The first-order variance of the inferred Young's modulus is its square times the squared relative uncertainty of the length change. -/
theorem young_modulus_variance_from_length_change (H B W1 d1 e1 Ef : ℝ) (hH : 0 < H) (hB : 0 < B) (hW1 : 0 < W1) (hd1 : 0 < d1)
    (he1 : 0 < e1) (eEf : Ef = W1 * H / (B ^ 2 * d1)) :
    (deriv (fun d1 ↦ W1 * H / (B ^ 2 * d1)) d1 * e1) ^ 2 = Ef ^ 2 * (e1 / d1) ^ 2 := by
  subst eEf
  have hder : HasDerivAt (fun d1 ↦ W1 * H / (B ^ 2 * d1)) _ d1 :=
    (hasDerivAt_const _ (W1 * H)).fun_div ((hasDerivAt_id' _).const_mul (B ^ 2)) (by positivity)
  rw [hder.deriv]
  field_simp
  ring

/-- The first-order variance of the inferred Poisson's ratio is its square times the sum of the squared relative uncertainties of the length change and the width change. -/
theorem poisson_ratio_variance_from_length_and_width_changes (H B d1 c1 e1 e2 nf : ℝ) (hH : 0 < H) (hB : 0 < B) (hd1 : 0 < d1) (hc1 : 0 < c1)
    (he1 : 0 < e1) (he2 : 0 < e2) (enf : nf = c1 * H / (B * d1)) :
    (deriv (fun d1 ↦ c1 * H / (B * d1)) d1 * e1) ^ 2 + (deriv (fun c1 ↦ c1 * H / (B * d1)) c1 * e2) ^ 2 = nf ^ 2 * ((e1 / d1) ^ 2 + (e2 / c1) ^ 2) := by
  subst enf
  have hder1 : HasDerivAt (fun d1 ↦ c1 * H / (B * d1)) _ d1 :=
    (hasDerivAt_const _ (c1 * H)).fun_div ((hasDerivAt_id' _).const_mul B) (by positivity)
  have hder2 : HasDerivAt (fun c1 ↦ c1 * H / (B * d1)) _ c1 :=
    ((hasDerivAt_id' _).mul_const H).div_const (B * d1)
  rw [hder1.deriv, hder2.deriv]
  field_simp
  ring

/-- The first-order variance of the inferred bulk modulus is Kf²·((e1/H)² + (2·e2/B)²)/tf², provided the relative volume change tf is not zero. -/
theorem bulk_modulus_variance_from_length_and_width_changes (H B W1 d1 c1 e1 e2 tf Kf : ℝ) (hH : 0 < H) (hB : 0 < B) (hW1 : 0 < W1) (hd1 : 0 < d1)
    (hc1 : 0 < c1) (he1 : 0 < e1) (he2 : 0 < e2) (hne : 3 * B ^ 2 * tf ≠ 0)
    (hne1 : 3 * B ^ 2 * (d1 / H - 2 * c1 / B) ≠ 0) (hne2 : tf ^ 2 ≠ 0)
    (etf : tf = d1 / H - 2 * c1 / B) (eKf : Kf = W1 / (3 * B ^ 2 * tf)) :
    (deriv (fun d1 ↦ W1 / (3 * B ^ 2 * (d1 / H - 2 * c1 / B))) d1 * e1) ^ 2 + (deriv (fun c1 ↦ W1 / (3 * B ^ 2 * (d1 / H - 2 * c1 / B))) c1 * e2) ^ 2 = Kf ^ 2 * ((e1 / H) ^ 2 + (2 * e2 / B) ^ 2) / tf ^ 2 := by
  subst eKf etf
  have hder1 : HasDerivAt (fun d1 ↦ W1 / (3 * B ^ 2 * (d1 / H - 2 * c1 / B))) _ d1 :=
    (hasDerivAt_const _ W1).fun_div ((((hasDerivAt_id' _).div_const H).sub_const (2 * c1 / B)).const_mul (3 * B ^ 2)) hne1
  have hder2 : HasDerivAt (fun c1 ↦ W1 / (3 * B ^ 2 * (d1 / H - 2 * c1 / B))) _ c1 :=
    (hasDerivAt_const _ W1).fun_div (((((hasDerivAt_id' _).const_mul 2).div_const B).const_sub (d1 / H)).const_mul (3 * B ^ 2)) hne1
  rw [hder1.deriv, hder2.deriv]
  field_simp
  ring

/-- The first-order covariance of the inferred Young's modulus and Poisson's ratio, which share the measured length change, is their product times the squared relative uncertainty of that change. -/
theorem young_modulus_poisson_ratio_covariance (H B W1 d1 c1 e1 Ef nf : ℝ) (hH : 0 < H) (hB : 0 < B) (hW1 : 0 < W1) (hd1 : 0 < d1)
    (hc1 : 0 < c1) (he1 : 0 < e1) (eEf : Ef = W1 * H / (B ^ 2 * d1))
    (enf : nf = c1 * H / (B * d1)) :
    deriv (fun d1 ↦ W1 * H / (B ^ 2 * d1)) d1 * deriv (fun d1 ↦ c1 * H / (B * d1)) d1 * e1 ^ 2 = Ef * nf * (e1 / d1) ^ 2 := by
  subst enf eEf
  have hder1 : HasDerivAt (fun d1 ↦ W1 * H / (B ^ 2 * d1)) _ d1 :=
    (hasDerivAt_const _ (W1 * H)).fun_div ((hasDerivAt_id' _).const_mul (B ^ 2)) (by positivity)
  have hder2 : HasDerivAt (fun d1 ↦ c1 * H / (B * d1)) _ d1 :=
    (hasDerivAt_const _ (c1 * H)).fun_div ((hasDerivAt_id' _).const_mul B) (by positivity)
  rw [hder1.deriv, hder2.deriv]
  field_simp
  ring

end ElasticConstantsOfASquareBar
